import Mathlib

/-!
# Coverage, film growth and logarithmic sensitivities in three surface models

Three surface models have positive rate constants; tt is time. In film deposition on an initially bare surface, th is the fraction of occupied sites. Precursor adsorbs at rate q1·(1−th), desorbs at q2·th and reacts to film at q3·th, all per site; L = q1+q2+q3. The number of film units deposited per site is nn, and ps = L·tt·(1−exp(−L·tt))/(L·tt−1+exp(−L·tt)). The activation energies of the three steps are e1, e2, e3, with temperature-independent prefactors and fixed gas pressure; b is 1/(k_B·T) minus its value at the temperature where the constants equal q1, q2, q3. In dissociative adsorption, td is the steady coverage, with adsorption rate q1·(1−td)² and recombination rate q2·td². In second-order decay, the coverage t2 starts at w and obeys dt2/dtt = −q1·t2².
-/

open Real

namespace CoverageFilmGrowthAndLogarithmicSensitivities

/-- The coverage th = (q1/L)·(1 − exp(−L·tt)) changes in time at the adsorption rate minus the rates of desorption and surface reaction. -/
theorem deposition_coverage_satisfies_site_balance (q1 q2 q3 tt L th : ℝ) (hq1 : 0 < q1) (hq2 : 0 < q2) (hq3 : 0 < q3) (htt : 0 < tt)
    (eL : L = q1 + q2 + q3) (eth : th = q1 / L * (1 - exp ((-L) * tt))) :
    deriv (fun tt ↦ q1 / (q1 + q2 + q3) * (1 - exp ((-(q1 + q2 + q3)) * tt))) tt = q1 * (1 - th) - q2 * th - q3 * th := by
  subst eth eL
  have hder : HasDerivAt (fun tt ↦ q1 / (q1 + q2 + q3) * (1 - exp ((-(q1 + q2 + q3)) * tt))) _ tt :=
    (((hasDerivAt_id' _).const_mul (-(q1 + q2 + q3))).exp.const_sub 1).const_mul (q1 / (q1 + q2 + q3))
  rw [hder.deriv]
  field_simp
  ring

/-- Minus the derivative of the logarithm of the steady growth rate with respect to 1/(k_B·T), taken at b = 0, is the sum of e1, e2 and e3 with the weights 1 − q1/L, −q2/L and 1 − q3/L. -/
theorem apparent_activation_energy_of_steady_growth (q1 q2 q3 e1 e2 e3 L : ℝ) (hq1 : 0 < q1) (hq2 : 0 < q2) (hq3 : 0 < q3)
    (eL : L = q1 + q2 + q3) :
    -deriv (fun b ↦ log (q1 * q3 * exp ((-(e1 + e3)) * b) / (q1 * exp ((-e1) * b) + q2 * exp ((-e2) * b) + q3 * exp ((-e3) * b)))) 0 = (1 - q1 / L) * e1 - q2 / L * e2 + (1 - q3 / L) * e3 := by
  subst eL
  have hder : HasDerivAt (fun b ↦ log (q1 * q3 * exp ((-(e1 + e3)) * b) / (q1 * exp ((-e1) * b) + q2 * exp ((-e2) * b) + q3 * exp ((-e3) * b)))) _ 0 :=
    ((((hasDerivAt_id' _).const_mul (-(e1 + e3))).exp.const_mul (q1 * q3)).fun_div (((((hasDerivAt_id' _).const_mul (-e1)).exp.const_mul q1).fun_add (((hasDerivAt_id' _).const_mul (-e2)).exp.const_mul q2)).fun_add (((hasDerivAt_id' _).const_mul (-e3)).exp.const_mul q3)) (by positivity)).log (by positivity)
  rw [hder.deriv]
  field_simp
  ring

/-- The time derivative of the deposited amount (q1·q3/L²)·(L·tt − 1 + exp(−L·tt)) is the surface reaction rate q3·th. -/
theorem deposited_amount_grows_at_surface_reaction_rate (q1 q2 q3 tt L th : ℝ) (hq1 : 0 < q1) (hq2 : 0 < q2) (hq3 : 0 < q3) (htt : 0 < tt)
    (eL : L = q1 + q2 + q3) (eth : th = q1 / L * (1 - exp ((-L) * tt))) :
    deriv (fun tt ↦ q1 * q3 / (q1 + q2 + q3) ^ 2 * ((q1 + q2 + q3) * tt - 1 + exp ((-(q1 + q2 + q3)) * tt))) tt = q3 * th := by
  subst eth eL
  have hder : HasDerivAt (fun tt ↦ q1 * q3 / (q1 + q2 + q3) ^ 2 * ((q1 + q2 + q3) * tt - 1 + exp ((-(q1 + q2 + q3)) * tt))) _ tt :=
    ((((hasDerivAt_id' _).const_mul (q1 + q2 + q3)).sub_const 1).fun_add ((hasDerivAt_id' _).const_mul (-(q1 + q2 + q3))).exp).const_mul (q1 * q3 / (q1 + q2 + q3) ^ 2)
  rw [hder.deriv]
  field_simp
  ring

/-- The derivative of ln nn with respect to ln tt, at fixed rate constants, equals ps. -/
theorem log_log_time_slope_of_deposited_amount (q1 q2 q3 tt L nn ps : ℝ) (hq1 : 0 < q1) (hq2 : 0 < q2) (hq3 : 0 < q3) (htt : 0 < tt)
    (hne : L * tt - 1 + exp ((-L) * tt) ≠ 0) (hne1 : nn ≠ 0) (eL : L = q1 + q2 + q3)
    (enn : nn = q1 * q3 / L ^ 2 * (L * tt - 1 + exp ((-L) * tt)))
    (eps : ps = L * tt * (1 - exp ((-L) * tt)) / (L * tt - 1 + exp ((-L) * tt))) :
    tt * deriv (fun tt ↦ q1 * q3 / (q1 + q2 + q3) ^ 2 * ((q1 + q2 + q3) * tt - 1 + exp ((-(q1 + q2 + q3)) * tt))) tt / nn = ps := by
  subst eps enn eL
  have hder : HasDerivAt (fun tt ↦ q1 * q3 / (q1 + q2 + q3) ^ 2 * ((q1 + q2 + q3) * tt - 1 + exp ((-(q1 + q2 + q3)) * tt))) _ tt :=
    ((((hasDerivAt_id' _).const_mul (q1 + q2 + q3)).sub_const 1).fun_add ((hasDerivAt_id' _).const_mul (-(q1 + q2 + q3))).exp).const_mul (q1 * q3 / (q1 + q2 + q3) ^ 2)
  rw [hder.deriv]
  field_simp
  ring

/-- At the coverage td = √q1/(√q1 + √q2), the rates of dissociative adsorption and recombination are equal. -/
theorem dissociative_steady_coverage_balances_rates (q1 q2 td : ℝ) (hq1 : 0 < q1) (hq2 : 0 < q2) (etd : td = √q1 / (√q1 + √q2)) :
    q1 * (1 - td) ^ 2 = q2 * td ^ 2 := by
  subst etd
  grind

/-- The derivative of ln td with respect to ln q1, at fixed q2, is half the fraction of free sites, (1 − td)/2. -/
theorem dissociative_coverage_sensitivity_to_adsorption_constant (q1 q2 td : ℝ) (hq1 : 0 < q1) (hq2 : 0 < q2) (etd : td = √q1 / (√q1 + √q2)) :
    q1 * deriv (fun q1 ↦ √q1 / (√q1 + √q2)) q1 / td = (1 - td) / 2 := by
  subst etd
  have hder : HasDerivAt (fun q1 ↦ √q1 / (√q1 + √q2)) _ q1 :=
    ((hasDerivAt_id' _).sqrt (by positivity)).fun_div (((hasDerivAt_id' _).sqrt (by positivity)).add_const (√q2)) (by positivity)
  rw [hder.deriv]
  grind

/-- The derivative of ln td with respect to ln q2, at fixed q1, is minus half the fraction of free sites, −(1 − td)/2. -/
theorem dissociative_coverage_sensitivity_to_recombination_constant (q1 q2 td : ℝ) (hq1 : 0 < q1) (hq2 : 0 < q2) (etd : td = √q1 / (√q1 + √q2)) :
    q2 * deriv (fun q2 ↦ √q1 / (√q1 + √q2)) q2 / td = (-(1 - td)) / 2 := by
  subst etd
  have hder : HasDerivAt (fun q2 ↦ √q1 / (√q1 + √q2)) _ q2 :=
    (hasDerivAt_const _ (√q1)).fun_div (((hasDerivAt_id' _).sqrt (by positivity)).const_add (√q1)) (by positivity)
  rw [hder.deriv]
  grind

/-- The coverage t2 = w/(1 + q1·w·tt) has the time derivative −q1·t2². -/
theorem second_order_decay_coverage_satisfies_rate_law (q1 tt w t2 : ℝ) (hq1 : 0 < q1) (htt : 0 < tt) (hw : 0 < w)
    (et2 : t2 = w / (1 + q1 * w * tt)) :
    deriv (fun tt ↦ w / (1 + q1 * w * tt)) tt = (-q1) * t2 ^ 2 := by
  subst et2
  have hder : HasDerivAt (fun tt ↦ w / (1 + q1 * w * tt)) _ tt :=
    (hasDerivAt_const _ w).fun_div (((hasDerivAt_id' _).const_mul (q1 * w)).const_add 1) (by positivity)
  rw [hder.deriv]
  field_simp
  ring

/-- The derivative of ln t2 with respect to ln q1, at fixed time and initial coverage, is −q1·w·tt/(1 + q1·w·tt). -/
theorem second_order_decay_sensitivity_to_rate_constant (q1 tt w t2 : ℝ) (hq1 : 0 < q1) (htt : 0 < tt) (hw : 0 < w)
    (et2 : t2 = w / (1 + q1 * w * tt)) :
    q1 * deriv (fun q1 ↦ w / (1 + q1 * w * tt)) q1 / t2 = (-q1) * w * tt / (1 + q1 * w * tt) := by
  subst et2
  have hder : HasDerivAt (fun q1 ↦ w / (1 + q1 * w * tt)) _ q1 :=
    (hasDerivAt_const _ w).fun_div ((((hasDerivAt_id' _).mul_const w).mul_const tt).const_add 1) (by positivity)
  rw [hder.deriv]
  field_simp
  ring

/-- The derivative of ln t2 with respect to ln tt, at fixed rate constant and initial coverage, is −q1·w·tt/(1 + q1·w·tt). -/
theorem second_order_decay_log_log_time_slope (q1 tt w t2 : ℝ) (hq1 : 0 < q1) (htt : 0 < tt) (hw : 0 < w)
    (et2 : t2 = w / (1 + q1 * w * tt)) :
    tt * deriv (fun tt ↦ w / (1 + q1 * w * tt)) tt / t2 = (-q1) * w * tt / (1 + q1 * w * tt) := by
  subst et2
  have hder : HasDerivAt (fun tt ↦ w / (1 + q1 * w * tt)) _ tt :=
    (hasDerivAt_const _ w).fun_div (((hasDerivAt_id' _).const_mul (q1 * w)).const_add 1) (by positivity)
  rw [hder.deriv]
  field_simp
  ring

end CoverageFilmGrowthAndLogarithmicSensitivities
